import Mathlib

/-!
# Curvature-driven reflow in a deep trench: meniscus speed and wall displacement

A deep trench fills with metal by surface diffusion. Here w is the clear width between the metal layers wetting its walls, L the wall length from the mouth to the semicircular meniscus below, and s the distance along the wall from the mouth. The volume flux per unit trench length is q = −[B/(γΩ)] dμ/ds, with B the surface-diffusion coefficient (length⁴/time), γ the surface energy, Ω the atomic volume and μ the chemical potential. In the quasi-steady state μ falls linearly from 0 at the mouth to −2γΩ/w at the meniscus, so q is the s-derivative of 2Bs/(wL). Two walls feed the meniscus, which rises at speed 2q/w.

If curvature alone carried this potential, without wetting energy, the wall's surface displacement y would obey d²y/ds² = 2s/(wL). With both ends fixed, y = (s³ − L²s)/(3wL).
-/

open Real

namespace CurvatureDrivenReflowInADeep

/-- With the flux q along each wall given by the s-derivative of 2Bs/(wL), the rise speed 2q/w of the meniscus equals 4B/(w²L). -/
theorem meniscus_speed_from_wall_flux (L w B s : ℝ) (hL : 0 < L) (hw : 0 < w) (hB : 0 < B) (hs : 0 < s) :
    2 * deriv (fun s ↦ B * 2 * s / (w * L)) s / w = 4 * B / (w ^ 2 * L) := by
  have hder : HasDerivAt (fun s ↦ B * 2 * s / (w * L)) _ s :=
    ((hasDerivAt_id' _).const_mul (B * 2)).div_const (w * L)
  rw [hder.deriv]
  ring

/-- At s = L/√3, the wall displacement without wetting energy, (s³ − L²s)/(3wL), equals −2L²/(9√3 w). -/
theorem wall_displacement_at_length_over_sqrt_three (L w : ℝ) (hL : 0 < L) (hw : 0 < w) :
    ((L / √3) ^ 3 - L ^ 2 * (L / √3)) / (3 * w * L) = (-2) * L ^ 2 / (9 * √3 * w) := by
  field_simp
  rw [Real.sq_sqrt (by positivity)]
  ring

end CurvatureDrivenReflowInADeep
